import Mathlib

/-!
# Space-charge-limited current in an insulator with traps

Electrons drift through an insulating film whose space charge is taken to be trapped electrons only. The trap energies have a Gaussian distribution of width σ.

In the first theorem, y is the trap energy measured from the centre of the distribution and z the quasi-Fermi level measured from there, both in units of kT; tau = σ²/(kT)².

In the second, x is the distance from the injecting contact, Fx the field magnitude there, jj the current density, epp the permittivity, mob the mobility, and th the constant ratio of free to trapped electron density when few traps are filled.

The third is for a single trap level (σ = 0) at any filling. With q the elementary charge and H the total trap density, x is there the distance in units of epp·jj/(q²·mob·th·H²), and Fe the field in units of jj/(q·mob·th·H).
-/

open Real

namespace SpaceChargeLimitedCurrentInAn

/-- The exponent of the Gaussian trap distribution times the Boltzmann factor exp(z − y) equals the exponent of a Gaussian of the same width centred at y = −tau, plus z + tau/2. -/
theorem gaussian_boltzmann_exponent_complete_square (z y tau : ℝ) (htau : 0 < tau) :
    (-y ^ 2) / (2 * tau) + z - y = (-(y + tau) ^ 2) / (2 * tau) + z + tau / 2 := by
  field_simp
  ring

/-- The field √(2·jj·x/(epp·mob·th)) satisfies Poisson's equation for sparsely filled traps: the field times its derivative with respect to x is jj/(epp·mob·th). -/
theorem sqrt_field_satisfies_poisson_dilute_traps (x th epp mob jj Fx : ℝ) (hx : 0 < x) (hth : 0 < th) (hepp : 0 < epp) (hmob : 0 < mob)
    (hjj : 0 < jj) (eFx : Fx = √(2 * jj * x / (epp * mob * th))) :
    Fx * deriv (fun x ↦ √(2 * jj * x / (epp * mob * th))) x = jj / (epp * mob * th) := by
  subst eFx
  have hder : HasDerivAt (fun x ↦ √(2 * jj * x / (epp * mob * th))) _ x :=
    (((hasDerivAt_id' _).const_mul (2 * jj)).div_const (epp * mob * th)).sqrt (by positivity)
  rw [hder.deriv]
  field_simp

/-- The scaled field Fe = √(1 + 2x) − 1 satisfies Poisson's equation for a single trap level: its derivative with respect to the scaled distance x is 1/(1 + Fe). -/
theorem scaled_field_satisfies_poisson_single_level (x Fe : ℝ) (hx : 0 < x) (hne : 1 + Fe ≠ 0) (eFe : Fe = √(1 + 2 * x) - 1) :
    deriv (fun x ↦ √(1 + 2 * x) - 1) x = 1 / (1 + Fe) := by
  subst eFe
  have hder : HasDerivAt (fun x ↦ √(1 + 2 * x) - 1) _ x :=
    ((((hasDerivAt_id' _).const_mul 2).const_add 1).sqrt (by positivity)).sub_const 1
  rw [hder.deriv]
  ring

end SpaceChargeLimitedCurrentInAn
